import Mathlib

/-!
# Rim curvature and the hot edge of an overhanging wafer

A thin wafer (conductivity k, thickness d) absorbs a uniform ion-beam flux q and is cooled with heat-transfer coefficient h, except on an overhang along its insulated rim. The state is steady; radiation is neglected. Temperature rises above the coolant are in units of q/h.

Symbols: ls is the decay length λ=√(kd/h); ws the overhang width L; aa the cooled radius a (for a strip, the cooled half-width; in overhang_integrand_split, the wafer radius R=a+L); xs the distance outward from the cooled area's boundary; rs the radial coordinate r; us=L/λ, es=L/a, zs=a/λ.

A disc's edge rise is 1+us(1+es/2)g+us²f/2; a straight rim gives 1+us+us²/2. Their difference is the curvature correction. The modified Bessel function ratio g=I₀(zs)/I₁(zs) obeys dg/dzs=1−g²+g/zs, and f is the integral of (R²−r²)/(L²r) over r from a to R.
-/

open Real

namespace RimCurvatureAndTheHotEdge

/-- For a straight rim, the temperature profile 1 + (L/λ)exp(x/λ) of the cooled region has slope L/λ² at the boundary x = 0. -/
theorem straight_rim_slope_at_cooled_boundary (ls ws : ℝ) (hls : 0 < ls) (hws : 0 < ws) :
    deriv (fun xs ↦ 1 + ws / ls * exp (xs / ls)) 0 = ws / ls ^ 2 := by
  have hder : HasDerivAt (fun xs ↦ 1 + ws / ls * exp (xs / ls)) _ 0 :=
    (((hasDerivAt_id' _).div_const ls).exp.const_mul (ws / ls)).const_add 1
  rw [hder.deriv]
  simp
  ring

/-- The heat collected by an annular overhang per unit length of its inner boundary, divided by q, is ((a + L)² − a²)/(2a), which equals L(1 + L/(2a)). -/
theorem annular_overhang_heat_per_unit_length (ws aa : ℝ) (hws : 0 < ws) (haa : 0 < aa) :
    ((aa + ws) ^ 2 - aa ^ 2) / (2 * aa) = ws * (1 + ws / (2 * aa)) := by
  field_simp
  ring

/-- For the lower comparison function p = 1 + 1/(2zs), the residual 1 − p² + p/zs − dp/dzs of the differential equation for g equals 3/(4zs²). -/
theorem bessel_ratio_lower_comparison_residual (zs : ℝ) (hzs : 0 < zs) :
    1 - (1 + 1 / (2 * zs)) ^ 2 + (1 + 1 / (2 * zs)) / zs - deriv (fun zs ↦ 1 + 1 / (2 * zs)) zs = 3 / (4 * zs ^ 2) := by
  have hder : HasDerivAt (fun zs ↦ 1 + 1 / (2 * zs)) _ zs :=
    ((hasDerivAt_const _ 1).fun_div ((hasDerivAt_id' _).const_mul 2) (by positivity)).const_add 1
  rw [hder.deriv]
  ring

/-- For the upper comparison function p = 1 + 2/zs, the residual 1 − p² + p/zs − dp/dzs of the differential equation for g equals −3/zs. -/
theorem bessel_ratio_upper_comparison_residual (zs : ℝ) (hzs : 0 < zs) :
    1 - (1 + 2 / zs) ^ 2 + (1 + 2 / zs) / zs - deriv (fun zs ↦ 1 + 2 / zs) zs = (-3) / zs := by
  have hder : HasDerivAt (fun zs ↦ 1 + 2 / zs) _ zs :=
    ((hasDerivAt_const _ 2).fun_div (hasDerivAt_id' _) (by positivity)).const_add 1
  rw [hder.deriv]
  ring

/-- The integrand (R² − r²)/r in the temperature difference across the overhang equals 2(R − r) + (R − r)²/r. Here aa stands for the wafer radius R. -/
theorem overhang_integrand_split (rs aa : ℝ) (hrs : 0 < rs) (haa : 0 < aa) :
    (aa ^ 2 - rs ^ 2) / rs = 2 * (aa - rs) + (aa - rs) ^ 2 / rs := by
  field_simp
  ring

/-- With g replaced by 1 + 1/(2zs) = 1 + es/(2us) and f by 1, the expression for the curvature correction equals (es/2)(1 + us + es/2). -/
theorem curvature_correction_with_lower_estimates (es us : ℝ) (hes : 0 < es) (hus : 0 < us) :
    us * ((1 + es / 2) * (1 + es / (2 * us)) - 1) = es / 2 * (1 + us + es / 2) := by
  field_simp
  ring

/-- With g replaced by 1 + 2/zs = 1 + 2es/us and f by 1 + es/3, the expression for the curvature correction equals es(2 + es + us/2 + us²/6). -/
theorem curvature_correction_with_upper_estimates (es us : ℝ) (hes : 0 < es) (hus : 0 < us) :
    us * ((1 + es / 2) * (1 + 2 * es / us) - 1) + us ^ 2 / 2 * es / 3 = es * (2 + es + us / 2 + us ^ 2 / 6) := by
  field_simp
  ring

/-- For a straight strip with cooled half-width a, the temperature excess (L/λ)cosh((x + a)/λ)/sinh(a/λ) over a uniformly cooled wafer has slope L/λ² at the boundary x = 0. -/
theorem strip_slope_at_cooled_boundary (ls ws aa : ℝ) (hls : 0 < ls) (hws : 0 < ws) (haa : 0 < aa) :
    deriv (fun xs ↦ ws / ls * cosh ((xs + aa) / ls) / sinh (aa / ls)) 0 = ws / ls ^ 2 := by
  have hder : HasDerivAt (fun xs ↦ ws / ls * cosh ((xs + aa) / ls) / sinh (aa / ls)) _ 0 :=
    ((((hasDerivAt_id' _).add_const aa).div_const ls).cosh.const_mul (ws / ls)).div_const (sinh (aa / ls))
  rw [hder.deriv]
  field_simp
  ring

end RimCurvatureAndTheHotEdge
